import Mathlib

/-!
# The p₁/₂ local orbital: boundary matching and the mass function near a point nucleus

An electron moves in a spherical potential V inside a sphere of radius R (atomic units; primes denote d/dr). The p₁/₂ local orbital φ = P + Alo·u + Blo·u̇ combines the large radial Dirac component P, a scalar-relativistic p function u and its energy derivative u̇. At R, the values of P, P′, u, u′, u̇, u̇′ are pv, pd, uv, ud, wv, wd, all assumed positive, and Wr is the Wronskian uu̇′−u′u̇.

Near the point nucleus, V is modelled as −Zs/r+V₀, with radius r, nuclear charge Zs and constant V₀. Further, cs is the speed of light, E the energy excluding rest energy, and Ws = E−V₀. The mass function is Ms = 1+(E−V)/(2cs²), the scaled radius is xs = r(2cs²+Ws)/Zs, and es = Ws/(2cs²+Ws). Here r, Zs, cs and Ws are assumed positive.
-/

open Real

namespace ThePLocalOrbitalBoundaryMatching

/-- For a nonzero Wronskian and coefficients Alo and Blo given by Cramer's rule, Alo·u + Blo·u̇ equals −P at R, so φ(R) = 0. -/
theorem local_orbital_vanishes_at_sphere_boundary (pv pd uv ud wv wd Wr Alo Blo : ℝ) (hpv : 0 < pv) (hpd : 0 < pd) (huv : 0 < uv)
    (hud : 0 < ud) (hwv : 0 < wv) (hwd : 0 < wd) (hne : Wr ≠ 0)
    (eWr : Wr = uv * wd - ud * wv) (eAlo : Alo = (pd * wv - pv * wd) / Wr)
    (eBlo : Blo = (pv * ud - pd * uv) / Wr) :
    Alo * uv + Blo * wv = -pv := by
  subst eBlo eAlo eWr
  grind

/-- For a nonzero Wronskian and the same coefficients Alo and Blo, Alo·u′ + Blo·u̇′ equals −P′ at R, so φ′(R) = 0. -/
theorem local_orbital_slope_vanishes_at_sphere_boundary (pv pd uv ud wv wd Wr Alo Blo : ℝ) (hpv : 0 < pv) (hpd : 0 < pd) (huv : 0 < uv)
    (hud : 0 < ud) (hwv : 0 < wv) (hwd : 0 < wd) (hne : Wr ≠ 0)
    (eWr : Wr = uv * wd - ud * wv) (eAlo : Alo = (pd * wv - pv * wd) / Wr)
    (eBlo : Blo = (pv * ud - pd * uv) / Wr) :
    Alo * ud + Blo * wd = -pd := by
  subst eBlo eAlo eWr
  grind

/-- In the potential −Zs/r + V₀ with Ws > 0, the radius times the logarithmic radial derivative of the mass function, r·Ms′/Ms, equals −1/(1 + xs). -/
theorem mass_function_log_derivative_in_scaled_radius (r Zs cs Ws Ms xs : ℝ) (hr : 0 < r) (hZs : 0 < Zs) (hcs : 0 < cs) (hWs : 0 < Ws)
    (eMs : Ms = 1 + (Ws + Zs / r) / (2 * cs ^ 2)) (exs : xs = r * (2 * cs ^ 2 + Ws) / Zs) :
    r * deriv (fun r ↦ 1 + (Ws + Zs / r) / (2 * cs ^ 2)) r / Ms = (-1) / (1 + xs) := by
  subst exs eMs
  have hder : HasDerivAt (fun r ↦ 1 + (Ws + Zs / r) / (2 * cs ^ 2)) _ r :=
    ((((hasDerivAt_const _ Zs).fun_div (hasDerivAt_id' _) (by positivity)).const_add Ws).div_const (2 * cs ^ 2)).const_add 1
  rw [hder.deriv]
  field_simp
  ring

/-- In the potential −Zs/r + V₀ with Ws > 0, the quantity 2·Ms·(E − V)·r² equals (Zs/cs)²·(1 + xs)·(1 + es·xs). -/
theorem mass_energy_term_factorises_in_scaled_radius (r Zs cs Ws Ms es xs : ℝ) (hr : 0 < r) (hZs : 0 < Zs) (hcs : 0 < cs) (hWs : 0 < Ws)
    (eMs : Ms = 1 + (Ws + Zs / r) / (2 * cs ^ 2)) (ees : es = Ws / (2 * cs ^ 2 + Ws))
    (exs : xs = r * (2 * cs ^ 2 + Ws) / Zs) :
    2 * Ms * (Ws + Zs / r) * r ^ 2 = (Zs / cs) ^ 2 * (1 + xs) * (1 + es * xs) := by
  subst exs ees eMs
  field_simp
  ring

end ThePLocalOrbitalBoundaryMatching
